import Mathlib

/-!
# Temperature dependence of the residual titanium pressure over TiC with two competing chlorides

Solid TiC (unit activity) is in equilibrium with ideal gases through TiC + 4 HCl ⇌ TiCl₄ + CH₄ (reaction 1) and TiC + 2 HCl + H₂ ⇌ TiCl₂ + CH₄ (reaction 2). The partial pressures of HCl, H₂ and CH₄ are fixed. Reaction enthalpies and entropies are independent of temperature T, with ΔH₁ < 0 < ΔH₂. Mass action gives the TiCl₄ and TiCl₂ pressures, divided by 1 bar, as p₁ = a·exp(−ΔH₁/RT) and p₂ = b·exp(−ΔH₂/RT), where R is the gas constant and a, b are positive, temperature-independent prefactors. The residual titanium pressure is P = p₁ + p₂.

The first theorem takes ΔH₁ = −5H and ΔH₂ = H for an energy H > 0, with u = exp(H/RT). In the second, t is the temperature T, g1 = −ΔH₁/R and g2 = ΔH₂/R, all positive.
-/

open Real

namespace TemperatureDependenceOfTheResidualTitanium

/-- For positive a, b and u, the derivative of the residual titanium pressure P = a·u⁵ + b/u with respect to u is (5a/u²)·(u⁶ − b/(5a)). -/
theorem residual_pressure_deriv_wrt_u (a b u : ℝ) (ha : 0 < a) (hb : 0 < b) (hu : 0 < u) :
    deriv (fun u ↦ a * u ^ 5 + b / u) u = 5 * a / u ^ 2 * (u ^ 6 - b / (5 * a)) := by
  have hder : HasDerivAt (fun u ↦ a * u ^ 5 + b / u) _ u :=
    (((hasDerivAt_id' _).fun_pow 5).const_mul a).fun_add ((hasDerivAt_const _ b).fun_div (hasDerivAt_id' _) (by positivity))
  rw [hder.deriv]
  field_simp
  ring

/-- With p₁ = a·exp(g1/t) and p₂ = b·exp(−g2/t), the derivative of the residual titanium pressure p₁ + p₂ with respect to the temperature t is (−g1·p₁ + g2·p₂)/t², that is, (p₁ΔH₁ + p₂ΔH₂)/(RT²). -/
theorem residual_pressure_deriv_wrt_temperature (a b g1 g2 t : ℝ) (ha : 0 < a) (hb : 0 < b) (hg1 : 0 < g1) (hg2 : 0 < g2) (ht : 0 < t) :
    deriv (fun t ↦ a * exp (g1 / t) + b * exp ((-g2) / t)) t = ((-g1) * a * exp (g1 / t) + g2 * b * exp ((-g2) / t)) / t ^ 2 := by
  have hder : HasDerivAt (fun t ↦ a * exp (g1 / t) + b * exp ((-g2) / t)) _ t :=
    (((hasDerivAt_const _ g1).fun_div (hasDerivAt_id' _) (by positivity)).exp.const_mul a).fun_add (((hasDerivAt_const _ (-g2)).fun_div (hasDerivAt_id' _) (by positivity)).exp.const_mul b)
  rw [hder.deriv]
  ring

end TemperatureDependenceOfTheResidualTitanium
